import Mathlib

/-!
# Parasitic etching of Al₂O₃ by leftover HF during a trimethylaluminium pulse

An Al₂O₃ film is etched by alternating pulses of HF and trimethylaluminium (TMA). The well-mixed, isothermal chamber has volume Vol, pumping speed Sp and time constant tau = Vol/Sp. Neglecting surface uptake and release, each partial pressure p obeys Vol·dp/dt = Q − Sp·p, with feed throughput Q. The HF valve shuts at pressure pA0. After a purge of duration tp, the TMA valve opens at time t = 0 into a TMA-free chamber, with Q = Sp·pB0, where pB0 is the steady TMA pressure.

Leftover HF causes extra etching at the rate ks·pA·pB, with ks constant and pA, pB the HF and TMA pressures. Its time integral over a long pulse is the parasitic etch depth; the integrals' values are taken as given. In a variant with separate time constants, HF decays with tauA and TMA rises with tauB.
-/

open Real

namespace ParasiticEtchingOfAlOBy

/-- For t > 0, the leftover HF pressure pA = pA0·exp(−(tp + t)/tau) satisfies the pressure balance without feed, tau·dpA/dt = −pA. -/
theorem hf_decay_solves_pump_down_equation (t tau tp pA0 : ℝ) (ht : 0 < t) (htau : 0 < tau) (htp : 0 < tp) (hpA0 : 0 < pA0) :
    tau * deriv (fun t ↦ pA0 * exp ((-(tp + t)) / tau)) t = (-pA0) * exp ((-(tp + t)) / tau) := by
  have hder : HasDerivAt (fun t ↦ pA0 * exp ((-(tp + t)) / tau)) _ t :=
    (((hasDerivAt_id' _).const_add tp).fun_neg.div_const tau).exp.const_mul pA0
  rw [hder.deriv]
  field_simp

/-- For t > 0, the TMA pressure pB = pB0·(1 − exp(−t·Sp/Vol)) satisfies the pressure balance with constant feed, Vol·dpB/dt = Sp·pB0 − Sp·pB. -/
theorem tma_rise_solves_pressure_balance (t pB0 Vol Sp : ℝ) (ht : 0 < t) (hpB0 : 0 < pB0) (hVol : 0 < Vol) (hSp : 0 < Sp) :
    Vol * deriv (fun t ↦ pB0 * (1 - exp ((-t) * Sp / Vol))) t = Sp * pB0 - Sp * pB0 * (1 - exp ((-t) * Sp / Vol)) := by
  have hder : HasDerivAt (fun t ↦ pB0 * (1 - exp ((-t) * Sp / Vol))) _ t :=
    ((((hasDerivAt_id' _).fun_neg.mul_const Sp).div_const Vol).exp.const_sub 1).const_mul pB0
  rw [hder.deriv]
  field_simp
  ring

/-- The TMA pressure pB0·(1 − exp(−t/tau)) is zero at t = 0, when the valve opens. -/
theorem tma_pressure_zero_at_valve_opening (tau pB0 : ℝ) (htau : 0 < tau) (hpB0 : 0 < pB0) :
    pB0 * (1 - exp ((-0) / tau)) = 0 := by
  norm_num

/-- The natural logarithm of ks·pA0·pB0·tau·exp(−tp/tau)/2, the parasitic etch depth for TMA rising with time constant tau, has derivative −1/tau with respect to the purge time tp. -/
theorem log_etch_depth_slope_against_purge_time (tau tp ks pA0 pB0 : ℝ) (htau : 0 < tau) (htp : 0 < tp) (hks : 0 < ks) (hpA0 : 0 < pA0)
    (hpB0 : 0 < pB0) :
    deriv (fun tp ↦ log (ks * pA0 * pB0 * tau * exp ((-tp) / tau) / 2)) tp = (-1) / tau := by
  have hder : HasDerivAt (fun tp ↦ log (ks * pA0 * pB0 * tau * exp ((-tp) / tau) / 2)) _ tp :=
    ((((hasDerivAt_id' _).fun_neg.div_const tau).exp.const_mul (ks * pA0 * pB0 * tau)).div_const 2).log (by positivity)
  rw [hder.deriv]
  field_simp

/-- The natural logarithm of ks·pA0·pB0·tau·exp(−tp/tau), the depth obtained by wrongly letting the TMA pressure jump at once to pB0, also has derivative −1/tau with respect to the purge time tp. -/
theorem log_instant_rise_depth_slope_against_purge_time (tau tp ks pA0 pB0 : ℝ) (htau : 0 < tau) (htp : 0 < tp) (hks : 0 < ks) (hpA0 : 0 < pA0)
    (hpB0 : 0 < pB0) :
    deriv (fun tp ↦ log (ks * pA0 * pB0 * tau * exp ((-tp) / tau))) tp = (-1) / tau := by
  have hder : HasDerivAt (fun tp ↦ log (ks * pA0 * pB0 * tau * exp ((-tp) / tau))) _ tp :=
    (((hasDerivAt_id' _).fun_neg.div_const tau).exp.const_mul (ks * pA0 * pB0 * tau)).log (by positivity)
  rw [hder.deriv]
  field_simp

/-- With separate time constants, the expression tauA − tauA·tauB/(tauA + tauB) for the overlap time, the time integral of the normalised HF decay times the normalised TMA rise, equals tauA²/(tauA + tauB). -/
theorem overlap_time_as_single_fraction (tauA tauB : ℝ) (htauA : 0 < tauA) (htauB : 0 < tauB) :
    tauA - tauA * tauB / (tauA + tauB) = tauA ^ 2 / (tauA + tauB) := by
  field_simp
  ring

/-- The ratio of tauA, the overlap time for an instant TMA rise, to tauA²/(tauA + tauB), the overlap time for a gradual rise, equals 1 + tauB/tauA. -/
theorem instant_rise_overestimate_factor (tauA tauB : ℝ) (htauA : 0 < tauA) (htauB : 0 < tauB) :
    tauA / (tauA ^ 2 / (tauA + tauB)) = 1 + tauB / tauA := by
  field_simp

end ParasiticEtchingOfAlOBy
